import Mathlib

/-!
# Sensitivity of the KPZ exponents to the growth exponent

An amorphous film grows from a flat start, each surface point advancing along its local normal at the same nonzero speed. For small slopes, with local smoothing and Gaussian noise, the height follows the Kardar–Parisi–Zhang (KPZ) equation. In the rough scaling phase, the roughness exponent α > 0 and the dynamic exponent z are taken to satisfy α + z = 2. The sample is assumed large enough for the root-mean-square roughness W not to depend on its size, so that W grows with time t as W ∝ t^q. The symbol q is this growth exponent, q = α/z, and it is positive. The two relations give α = 2q/(1 + q) and z = 2/(1 + q), which are the functions differentiated here.
-/

open Real

namespace SensitivityOfTheKpzExponentsTo

/-- For a positive growth exponent q, the derivative of the roughness exponent α = 2q/(1 + q) with respect to q is 2/(1 + q)². -/
theorem deriv_roughness_exponent_wrt_growth_exponent (q : ℝ) (hq : 0 < q) :
    deriv (fun q ↦ 2 * q / (1 + q)) q = 2 / (1 + q) ^ 2 := by
  have hder : HasDerivAt (fun q ↦ 2 * q / (1 + q)) _ q :=
    ((hasDerivAt_id' _).const_mul 2).fun_div ((hasDerivAt_id' _).const_add 1) (by positivity)
  rw [hder.deriv]
  ring

/-- For a positive growth exponent q, the derivative of the dynamic exponent z = 2/(1 + q) with respect to q is −2/(1 + q)². -/
theorem deriv_dynamic_exponent_wrt_growth_exponent (q : ℝ) (hq : 0 < q) :
    deriv (fun q ↦ 2 / (1 + q)) q = (-2) / (1 + q) ^ 2 := by
  have hder : HasDerivAt (fun q ↦ 2 / (1 + q)) _ q :=
    (hasDerivAt_const _ 2).fun_div ((hasDerivAt_id' _).const_add 1) (by positivity)
  rw [hder.deriv]
  ring

end SensitivityOfTheKpzExponentsTo
